import Mathlib

/-!
# Enthalpy of ligand exchange at a metal site

In the exchange M–L + H–Z → M–Z + H–L, a metal site M swaps ligand L for Z. AL and AZ are the enthalpies of splitting M–L and M–Z into M⁺ and the anion; QL and QZ are those of splitting H–L and H–Z into H⁺ and the anion. The exchange enthalpy is dHs = AL − AZ + QZ − QL.

lamL and lamZ are the enthalpies of M⁺ frozen in its geometry in M–L and M–Z, relative to one reference state. phs is the Faraday constant times the electrostatic potential at the anions' final place. al0 and bs are intercept and slope of a linear rule giving AL from QL and AZ from QZ.

DML, DMZ, DHL and DHZ are homolytic bond dissociation enthalpies, IM and IH the ionization enthalpies of the radical M and atomic H, EL and EZ the enthalpies released when the radicals L and Z capture an electron.
-/

open Real

namespace EnthalpyOfLigandExchangeAtA

/-- If the metal dissociation enthalpies are taken with frozen cations and a common potential shift, the combination for the exchange enthalpy deviates from dHs by lamL − lamZ. The potential shift cancels. -/
theorem frozen_cation_error_in_exchange_enthalpy (AL AZ QL QZ lamL lamZ phs dHs : ℝ) (edHs : dHs = AL - AZ + QZ - QL) :
    AL + lamL - phs - (AZ + lamZ - phs) + QZ - QL - dHs = lamL - lamZ := by
  subst edHs
  ring

/-- If the metal dissociation enthalpies follow the deprotonation enthalpies linearly with slope bs, the exchange enthalpy is (1 − bs) times the difference QZ − QL. -/
theorem exchange_enthalpy_under_linear_rule (QL QZ al0 bs : ℝ) :
    al0 + bs * QL - (al0 + bs * QZ) + QZ - QL = (1 - bs) * (QZ - QL) := by
  ring

/-- With each heterolytic enthalpy written as bond dissociation plus ionization minus electron capture, the exchange enthalpy equals the homolytic enthalpies of the broken bonds M–L and H–Z minus those of the formed bonds M–Z and H–L. -/
theorem ionic_cycle_eq_homolytic_cycle (DML DMZ DHL DHZ IM IH EL EZ : ℝ) :
    DML + IM - EL - (DMZ + IM - EZ) + (DHZ + IH - EZ) - (DHL + IH - EL) = DML + DHZ - DMZ - DHL := by
  ring

end EnthalpyOfLigandExchangeAtA
